import Mathlib

/-!
# Coupled plasmon and phonon oscillations at a silicon–oxide interface

An electron sheet of zero thickness at z = 0 separates silicon (z < 0) from a polar oxide (z > 0). The field is electrostatic, with in-plane wavevector q, and the electrons are undamped and taken in the long-wavelength limit. The relative permittivity of silicon is xs. In the first theorem, x0 is the relative permittivity of the oxide at the oscillation frequency. In the second, x0 is its static value, xi its high-frequency value and wT its transverse-optical frequency, so that at angular frequency w the oxide has the permittivity xi + (x0 − xi)wT²/(wT² − w²). There, wp is the plasmon frequency without phonon response, and wS2 is the square of the surface-optical frequency without electrons. A free oscillation requires the permittivities of silicon and oxide to add up to (xs + xi)wp²/w².
-/

open Real

namespace CoupledPlasmonAndPhononOscillationsAt

/-- For a potential proportional to e^(−q|z|), the jump of the normal displacement at the sheet, divided by the vacuum permittivity and the potential there, is q times the sum of the two relative permittivities. -/
theorem displacement_jump_at_electron_sheet (q xs x0 : ℝ) (hq : 0 < q) (hxs : 0 < xs) (hx0 : 0 < x0) :
    (-x0) * deriv (fun z ↦ exp ((-q) * z)) 0 + xs * deriv (fun z ↦ exp (q * z)) 0 = q * (x0 + xs) := by
  have hder1 : HasDerivAt (fun z ↦ exp ((-q) * z)) _ 0 :=
    ((hasDerivAt_id' _).const_mul (-q)).exp
  have hder2 : HasDerivAt (fun z ↦ exp (q * z)) _ 0 :=
    ((hasDerivAt_id' _).const_mul q).exp
  rw [hder1.deriv, hder2.deriv]
  simp
  ring

/-- For w different from wT, the left side minus the right side of the condition for a free oscillation, multiplied by w²(wT² − w²)/(xs + xi), equals the negative of the quartic w⁴ − (wS2 + wp²)w² + wp²wT². -/
theorem oscillation_condition_as_quartic (w xs xi x0 wT wp wS2 : ℝ) (hw : 0 < w) (hxs : 0 < xs) (hxi : 0 < xi) (hx0 : 0 < x0)
    (hwT : 0 < wT) (hwp : 0 < wp) (hne : wT ^ 2 - w ^ 2 ≠ 0)
    (ewS2 : wS2 = wT ^ 2 * (xs + x0) / (xs + xi)) :
    (xs + xi + (x0 - xi) * wT ^ 2 / (wT ^ 2 - w ^ 2) - (xs + xi) * wp ^ 2 / w ^ 2) * w ^ 2 * (wT ^ 2 - w ^ 2) / (xs + xi) = -(w ^ 4 - (wS2 + wp ^ 2) * w ^ 2 + wp ^ 2 * wT ^ 2) := by
  subst ewS2
  field_simp
  ring

end CoupledPlasmonAndPhononOscillationsAt
